import Mathlib

/-!
# Restoring force and mean-square displacement of a tethered photoacid anion

A photoacid anion at (x, y, z) is tied to the origin by a Gaussian chain of Ns segments of root-mean-square length b; theta is the thermal energy k_BT. Its equilibrium density is P = [3/(2π Ns b²)]^(3/2) exp[−3(x² + y² + z²)/(2 Ns b²)], and the tether's free energy is −theta ln P plus a constant. The tether is frictionless and stays equilibrated. The anion undergoes overdamped Brownian motion in a uniform film, with relaxation time tau = Ns b²/(3D), where D is its untethered diffusion coefficient. At time t, E = exp(−t/tau). The model's mean-square displacement from a start at distance r₀ from the origin, r₀²(1 − E)² + Ns b²(1 − E²), is taken as given. For an equilibrium start, r₀² averages to Ns b².
-/

open Real

namespace RestoringForceAndMeanSquareDisplacement

/-- The x component of the tether's mean force, theta times the derivative of ln P with respect to x, equals −3 theta x/(Ns b²). This is the force of a spring with constant 3 theta/(Ns b²). -/
theorem tether_mean_force_is_hookean (x y z Ns b theta : ℝ) (hNs : 0 < Ns) (hb : 0 < b) (htheta : 0 < theta) :
    theta * deriv (fun x ↦ log ((√(3 / (2 * π * Ns * b ^ 2))) ^ 3 * exp ((-3) * (x ^ 2 + y ^ 2 + z ^ 2) / (2 * Ns * b ^ 2)))) x = (-3) * theta * x / (Ns * b ^ 2) := by
  have hder : HasDerivAt (fun x ↦ log ((√(3 / (2 * π * Ns * b ^ 2))) ^ 3 * exp ((-3) * (x ^ 2 + y ^ 2 + z ^ 2) / (2 * Ns * b ^ 2)))) _ x :=
    (((((((hasDerivAt_id' _).fun_pow 2).add_const (y ^ 2)).add_const (z ^ 2)).const_mul (-3)).div_const (2 * Ns * b ^ 2)).exp.const_mul ((√(3 / (2 * π * Ns * b ^ 2))) ^ 3)).log (by positivity)
  rw [hder.deriv]
  field_simp
  ring

/-- The two contributions to the mean-square displacement for an equilibrium start, Ns b²(1 − E)² from the starting position and Ns b²(1 − E²) from the thermal force, add up to 2 Ns b²(1 − E), where E = exp(−t/tau). -/
theorem equilibrium_start_displacement_terms_sum (t tau Ns b E : ℝ) (ht : 0 < t) (htau : 0 < tau) (hNs : 0 < Ns) (hb : 0 < b)
    (eE : E = exp ((-t) / tau)) :
    Ns * b ^ 2 * (1 - E) ^ 2 + Ns * b ^ 2 * (1 - E ^ 2) = 2 * Ns * b ^ 2 * (1 - E) := by
  subst eE
  ring

end RestoringForceAndMeanSquareDisplacement
